import Mathlib

/-!
# Hittorf analysis of an HCl cell: transference number without the stock molality

Aqueous HCl carries a current between a silver anode (forming AgCl) and a hydrogen-evolving platinum cathode. The ions are the only carriers, the electrode reactions take the whole current, and the solution bounding the end compartments keeps its original molality. qF and qs are the charge passed divided by the Faraday constant; tP and x are cation transference numbers. For a general salt with a cation-reversible cathode, dcat and dan are the losses of cation and anion from the cathode compartment, zP and zM their charge magnitudes. For HCl, the anode (A) and cathode (C) compartments end with water masses wA, wC, solution masses gA, gC and acid amounts nA, nC. Ms is HCl's molar mass, Wf the two compartments' total water mass, mS the assumed and mf the inferred original molality, tw and tf the inferred H⁺ transference number, lk the acid mixing brings into the anode compartment.
-/

open Real

namespace HittorfAnalysisOfAnHclCell

/-- If the cathode reaction removes cations and migration replaces the fraction tP of them, the net cation loss of the cathode compartment is (1 − tP)·qF/zP. -/
theorem cathode_cation_loss_eq_anion_share (tP zP qF dcat : ℝ) (htP : 0 < tP) (hzP : 0 < zP) (hqF : 0 < qF)
    (edcat : dcat = qF / zP - tP * qF / zP) :
    dcat = (1 - tP) * qF / zP := by
  subst edcat
  ring

/-- The cation and anion losses of the cathode compartment carry equal amounts of charge: zP·dcat = zM·dan. -/
theorem cathode_losses_electroneutral (tP zP zM qF dan dcat : ℝ) (htP : 0 < tP) (hzP : 0 < zP) (hzM : 0 < zM) (hqF : 0 < qF)
    (edan : dan = (1 - tP) * qF / zM) (edcat : dcat = qF / zP - tP * qF / zP) :
    zP * dcat = zM * dan := by
  subst edcat edan
  field_simp

/-- Weight the anode estimate of the transference number with the cathode's share of the water, and the cathode estimate with the anode's share. Their sum equals tw, an expression without the assumed stock molality mS. -/
theorem weighted_mean_independent_of_stock_molality (wA wC nA nC qs mS tw : ℝ) (hwA : 0 < wA) (hwC : 0 < wC) (hnA : 0 < nA) (hnC : 0 < nC)
    (hqs : 0 < qs) (hmS : 0 < mS)
    (etw : tw = wA / (wA + wC) + (wA * nC - wC * nA) / (qs * (wA + wC))) :
    wC / (wA + wC) * (mS * wA - nA) / qs + wA / (wA + wC) * (1 - (mS * wC - nC) / qs) = tw := by
  subst etw
  field_simp
  ring

/-- At fixed solution masses, charge and cathode acid amount, the derivative of the inferred molality with respect to the anode acid amount is (1 + Ms·mf)/Wf. -/
theorem deriv_molality_wrt_anode_acid (nA nC qs gA gC Ms Wf mf : ℝ) (hnA : 0 < nA) (hnC : 0 < nC) (hqs : 0 < qs) (hgA : 0 < gA)
    (hgC : 0 < gC) (hMs : 0 < Ms) (hne : Wf ≠ 0) (hne1 : gA + gC - Ms * (nA + nC) ≠ 0)
    (eWf : Wf = gA + gC - Ms * (nA + nC)) (emf : mf = (qs + nA + nC) / Wf) :
    deriv (fun nA ↦ (qs + nA + nC) / (gA + gC - Ms * (nA + nC))) nA = (1 + Ms * mf) / Wf := by
  subst emf eWf
  have hder : HasDerivAt (fun nA ↦ (qs + nA + nC) / (gA + gC - Ms * (nA + nC))) _ nA :=
    (((hasDerivAt_id' _).const_add qs).add_const nC).fun_div ((((hasDerivAt_id' _).add_const nC).const_mul Ms).const_sub (gA + gC)) hne1
  rw [hder.deriv]
  field_simp
  ring

/-- With the other readings fixed, the derivative of the inferred transference number with respect to the anode acid amount is minus the cathode's share of the water times (1 + Ms·mf)/qs. -/
theorem deriv_transference_wrt_anode_acid (nA nC qs gA gC Ms Wf mf : ℝ) (hnA : 0 < nA) (hnC : 0 < nC) (hqs : 0 < qs) (hgA : 0 < gA)
    (hgC : 0 < gC) (hMs : 0 < Ms) (hne : Wf ≠ 0) (hne1 : gA + gC - Ms * (nA + nC) ≠ 0)
    (eWf : Wf = gA + gC - Ms * (nA + nC)) (emf : mf = (qs + nA + nC) / Wf) :
    deriv (fun nA ↦ ((qs + nA + nC) / (gA + gC - Ms * (nA + nC)) * (gA - Ms * nA) - nA) / qs) nA = (-(gC - Ms * nC)) / Wf * (1 + Ms * mf) / qs := by
  subst emf eWf
  have hder : HasDerivAt (fun nA ↦ ((qs + nA + nC) / (gA + gC - Ms * (nA + nC)) * (gA - Ms * nA) - nA) / qs) _ nA :=
    ((((((hasDerivAt_id' _).const_add qs).add_const nC).fun_div ((((hasDerivAt_id' _).add_const nC).const_mul Ms).const_sub (gA + gC)) hne1).fun_mul (((hasDerivAt_id' _).const_mul Ms).const_sub gA)).fun_sub (hasDerivAt_id' _)).div_const qs
  rw [hder.deriv]
  field_simp
  ring

/-- With the other readings fixed, the derivative of the inferred transference number with respect to the cathode acid amount is the anode's share of the water times (1 + Ms·mf)/qs. -/
theorem deriv_transference_wrt_cathode_acid (nA nC qs gA gC Ms Wf mf : ℝ) (hnA : 0 < nA) (hnC : 0 < nC) (hqs : 0 < qs) (hgA : 0 < gA)
    (hgC : 0 < gC) (hMs : 0 < Ms) (hne : Wf ≠ 0) (hne1 : gA + gC - Ms * (nA + nC) ≠ 0)
    (eWf : Wf = gA + gC - Ms * (nA + nC)) (emf : mf = (qs + nA + nC) / Wf) :
    deriv (fun nC ↦ ((qs + nA + nC) / (gA + gC - Ms * (nA + nC)) * (gA - Ms * nA) - nA) / qs) nC = (gA - Ms * nA) / Wf * (1 + Ms * mf) / qs := by
  subst emf eWf
  have hder : HasDerivAt (fun nC ↦ ((qs + nA + nC) / (gA + gC - Ms * (nA + nC)) * (gA - Ms * nA) - nA) / qs) _ nC :=
    (((((hasDerivAt_id' _).const_add (qs + nA)).fun_div ((((hasDerivAt_id' _).const_add nA).const_mul Ms).const_sub (gA + gC)) hne1).mul_const (gA - Ms * nA)).sub_const nA).div_const qs
  rw [hder.deriv]
  field_simp
  ring

/-- With the other readings fixed, the derivative of the inferred transference number with respect to the anode solution mass is the cathode's share of the water times mf/qs. -/
theorem deriv_transference_wrt_anode_solution_mass (nA nC qs gA gC Ms Wf mf : ℝ) (hnA : 0 < nA) (hnC : 0 < nC) (hqs : 0 < qs) (hgA : 0 < gA)
    (hgC : 0 < gC) (hMs : 0 < Ms) (hne : Wf ≠ 0) (hne1 : gA + gC - Ms * (nA + nC) ≠ 0)
    (eWf : Wf = gA + gC - Ms * (nA + nC)) (emf : mf = (qs + nA + nC) / Wf) :
    deriv (fun gA ↦ ((qs + nA + nC) / (gA + gC - Ms * (nA + nC)) * (gA - Ms * nA) - nA) / qs) gA = (gC - Ms * nC) / Wf * mf / qs := by
  subst emf eWf
  have hder : HasDerivAt (fun gA ↦ ((qs + nA + nC) / (gA + gC - Ms * (nA + nC)) * (gA - Ms * nA) - nA) / qs) _ gA :=
    ((((hasDerivAt_const _ (qs + nA + nC)).fun_div (((hasDerivAt_id' _).add_const gC).sub_const (Ms * (nA + nC))) hne1).fun_mul ((hasDerivAt_id' _).sub_const (Ms * nA))).sub_const nA).div_const qs
  rw [hder.deriv]
  field_simp
  ring

/-- With the other readings fixed, the derivative of the inferred transference number with respect to qs is the anode's share of the water minus the transference number itself, divided by qs. -/
theorem deriv_transference_wrt_charge (nA nC qs gA gC Ms Wf mf tf : ℝ) (hnA : 0 < nA) (hnC : 0 < nC) (hqs : 0 < qs)
    (hgA : 0 < gA) (hgC : 0 < gC) (hMs : 0 < Ms) (hne : Wf ≠ 0)
    (hne1 : gA + gC - Ms * (nA + nC) ≠ 0) (eWf : Wf = gA + gC - Ms * (nA + nC))
    (emf : mf = (qs + nA + nC) / Wf) (etf : tf = (mf * (gA - Ms * nA) - nA) / qs) :
    deriv (fun qs ↦ ((qs + nA + nC) / (gA + gC - Ms * (nA + nC)) * (gA - Ms * nA) - nA) / qs) qs = ((gA - Ms * nA) / Wf - tf) / qs := by
  subst etf emf eWf
  have hder : HasDerivAt (fun qs ↦ ((qs + nA + nC) / (gA + gC - Ms * (nA + nC)) * (gA - Ms * nA) - nA) / qs) _ qs :=
    ((((((hasDerivAt_id' _).add_const nA).add_const nC).div_const (gA + gC - Ms * (nA + nC))).mul_const (gA - Ms * nA)).sub_const nA).fun_div (hasDerivAt_id' _) (by positivity)
  rw [hder.deriv]
  field_simp

/-- If mixing raises the anode acid amount by lk at unchanged water masses, the inferred transference number shifts by minus the cathode's share of the water times lk/qs. -/
theorem transference_bias_from_anode_mixing (wA wC nA nC qs lk tw : ℝ) (hwA : 0 < wA) (hwC : 0 < wC) (hnA : 0 < nA) (hnC : 0 < nC)
    (hqs : 0 < qs) (hlk : 0 < lk)
    (etw : tw = wA / (wA + wC) + (wA * nC - wC * nA) / (qs * (wA + wC))) :
    wA / (wA + wC) + (wA * nC - wC * (nA + lk)) / (qs * (wA + wC)) - tw = (-wC) * lk / (qs * (wA + wC)) := by
  subst etw
  ring

/-- The derivative of the cation-to-anion mobility ratio x/(1 − x) with respect to the cation transference number x is 1/(1 − x)². -/
theorem deriv_mobility_ratio_wrt_transference (x : ℝ) (hx : 0 < x) (hne : 1 - x ≠ 0) (hne1 : (1 - x) ^ 2 ≠ 0) :
    deriv (fun x ↦ x / (1 - x)) x = 1 / (1 - x) ^ 2 := by
  have hder : HasDerivAt (fun x ↦ x / (1 - x)) _ x :=
    (hasDerivAt_id' _).fun_div ((hasDerivAt_id' _).const_sub 1) hne
  rw [hder.deriv]
  ring

end HittorfAnalysisOfAnHclCell
